import Mathlib

/-!
# Thawed Gaussian width equation and kinetic energy of collinear H + H₂

A particle of mass m has a normalised Gaussian wave packet with centre q, momentum p, position variance s and phase (a(x−q)² + p(x−q) + g)/ħ; hb is ħ. Its mean energy is E = p²/(2m) + 2a²s/m + ħ²/(8ms) + ⟨W⟩, where ⟨W⟩ is the Gaussian average of the potential, here W = x³/3 + x⁴/4. sdotv is defined as ∂E/∂a, which the variational principle equates with ds/dt.

In the collinear H + H₂ collision, m is instead the mass of each atom A, B, C. r1d and r2d are the time derivatives of the separations r₁ (A–B) and r₂ (B–C); ud and xd are those of u = (r₁+r₂)/2 and x = (r₂−r₁)/2. The atoms' velocities in the centre-of-mass frame are taken as −(2·r1d+r2d)/3, (r1d−r2d)/3 and (r1d+2·r2d)/3.
-/

open Real

namespace ThawedGaussianWidthEquationAndKinetic

/-- For a Gaussian packet in the potential x³/3 + x⁴/4, the derivative of the mean energy with respect to the quadratic phase coefficient a, at fixed q, p and s, is 4as/m. -/
theorem gaussian_energy_derivative_in_quadratic_phase_coefficient (q p a m hb s sdotv : ℝ) (hm : 0 < m) (hhb : 0 < hb) (hs : 0 < s)
    (esdotv : sdotv = deriv (fun a ↦ p ^ 2 / (2 * m) + 2 * a ^ 2 * s / m + hb ^ 2 / (8 * m * s) + (q ^ 3 / 3 + q * s + q ^ 4 / 4 + 3 * q ^ 2 * s / 2 + 3 * s ^ 2 / 4)) a) :
    sdotv = 4 * a * s / m := by
  subst esdotv
  have hder : HasDerivAt (fun a ↦ p ^ 2 / (2 * m) + 2 * a ^ 2 * s / m + hb ^ 2 / (8 * m * s) + (q ^ 3 / 3 + q * s + q ^ 4 / 4 + 3 * q ^ 2 * s / 2 + 3 * s ^ 2 / 4)) _ a :=
    (((((((hasDerivAt_id' _).fun_pow 2).const_mul 2).mul_const s).div_const m).const_add (p ^ 2 / (2 * m))).add_const (hb ^ 2 / (8 * m * s))).add_const (q ^ 3 / 3 + q * s + q ^ 4 / 4 + 3 * q ^ 2 * s / 2 + 3 * s ^ 2 / 4)
  rw [hder.deriv]
  ring

/-- The kinetic energies of three collinear atoms of equal mass m in the centre-of-mass frame sum to (m/3)(r1d² + r1d·r2d + r2d²). -/
theorem three_atom_kinetic_energy_in_separations (ud xd m r1d r2d : ℝ) (hm : 0 < m) (er1d : r1d = ud - xd) (er2d : r2d = ud + xd) :
    m / 2 * (((2 * r1d + r2d) / 3) ^ 2 + ((r1d - r2d) / 3) ^ 2 + ((r1d + 2 * r2d) / 3) ^ 2) = m / 3 * (r1d ^ 2 + r1d * r2d + r2d ^ 2) := by
  subst er2d er1d
  ring

/-- In the symmetric coordinate u and the antisymmetric coordinate x, the kinetic energy (m/3)(r1d² + r1d·r2d + r2d²) equals m·ud² + m·xd²/3, with no cross term. -/
theorem kinetic_energy_diagonal_in_symmetric_and_antisymmetric_coordinates (ud xd m r1d r2d : ℝ) (hm : 0 < m) (er1d : r1d = ud - xd) (er2d : r2d = ud + xd) :
    m / 3 * (r1d ^ 2 + r1d * r2d + r2d ^ 2) = m * ud ^ 2 + m * xd ^ 2 / 3 := by
  subst er2d er1d
  ring

end ThawedGaussianWidthEquationAndKinetic
